import Mathlib

/-!
# Absorption of a thin film under phenyl loss and contraction

A light beam crosses an organoantimony carboxylate film along its normal and is weakened by linear absorption alone. Each atom has a fixed absorption cross section. The symbols t and s have different meanings in the two theorems, while D is the initial film thickness in both.

In the first theorem, the film loses phenyl groups and shrinks along its normal only, at constant area. Here t is the initial optical depth (natural logarithm), w the number of phenyl groups lost per area, s the absorption cross section of one phenyl group, and v the volume that each lost group removes from the film.

In the second theorem, a uniform film keeps all its atoms while all its lengths are multiplied by the factor s. Here t is the initial linear absorption coefficient.
-/

open Real

namespace AbsorptionOfAThinFilmUnder

/-- The derivative of the mean linear absorption coefficient (t − w·s)/(D − w·v) with respect to the areal phenyl loss w is (v·t − s·D)/(D − w·v)², where the remaining thickness D − w·v is nonzero. -/
theorem deriv_mean_absorption_coefficient_wrt_phenyl_loss (t s v w D : ℝ) (ht : 0 < t) (hs : 0 < s) (hv : 0 < v) (hw : 0 < w) (hD : 0 < D)
    (hne : D - w * v ≠ 0) (hne1 : (D - w * v) ^ 2 ≠ 0) :
    deriv (fun w ↦ (t - w * s) / (D - w * v)) w = (v * t - s * D) / (D - w * v) ^ 2 := by
  have hder : HasDerivAt (fun w ↦ (t - w * s) / (D - w * v)) _ w :=
    (((hasDerivAt_id' _).mul_const s).const_sub t).fun_div (((hasDerivAt_id' _).mul_const v).const_sub D) hne
  rw [hder.deriv]
  ring

/-- The scaled absorption coefficient t/s³ times the scaled thickness D·s equals the initial optical depth t·D divided by s². -/
theorem optical_depth_after_uniform_scaling (t s D : ℝ) (ht : 0 < t) (hs : 0 < s) (hD : 0 < D) :
    t / s ^ 3 * (D * s) = t * D / s ^ 2 := by
  field_simp

end AbsorptionOfAThinFilmUnder
